import Mathlib

/-!
# Walker-number feedback and projected energy in the Hubbard dimer

Walkers sample the Hubbard dimer (hopping ts > 0, on-site repulsion Us > 0, two opposite-spin electrons) with the projector 1 − tau(H − Ss), where H is the Hamiltonian, tau > 0 the time step and Ss the shift. The fraction of walkers on ionic determinants is xs; the covalent fraction is 1 − xs. On average, one step multiplies the covalent population by 1 + tau·Ss and the ionic one by 1 − qs, with qs = tau(Us − Ss), and adds to each ps = 2·ts·tau times the other. The shift follows the feedback rule Ss = Us·xs − 2·ts.

The lowest and highest eigenvalues are E0s = (Us − Ds)/2 and Ems = (Us + Ds)/2, with Ds = √(Us² + 16·ts²). Projecting the mean vector onto the covalent trial state |12⟩ + |21⟩ gives the energy −2·ts·xs/(1 − xs); there xs and Ss denote mean values.
-/

open Real

namespace WalkerNumberFeedbackAndProjectedEnergy

/-- When the shift and the ionic fraction obey the feedback rule xs = (Ss + 2·ts)/Us, the mean covalent and ionic populations after one step, each divided by the total before the step, add up to 1. -/
theorem feedback_shift_conserves_mean_walker_number (ts Us tau Ss ps qs xs : ℝ) (hts : 0 < ts) (hUs : 0 < Us) (htau : 0 < tau)
    (eps : ps = 2 * ts * tau) (eqs : qs = tau * (Us - Ss)) (exs : xs = (Ss + 2 * ts) / Us) :
    (1 + tau * Ss) * (1 - xs) + ps * xs + ps * (1 - xs) + (1 - qs) * xs = 1 := by
  subst exs eqs eps
  field_simp
  ring

/-- With the mean ionic fraction written as (Ss + 2·ts)/Us, the derivative of the projected energy with respect to the mean shift Ss, at Ss = E0s, is −2·ts·Us/(Ems − 2·ts)². The covalent fraction at that point and (Ems − 2·ts)² are assumed nonzero. -/
theorem projected_energy_slope_in_shift_at_ground_energy (ts Us Ds E0s Ems : ℝ) (hts : 0 < ts) (hUs : 0 < Us) (hne : 1 - (E0s + 2 * ts) / Us ≠ 0)
    (hne1 : (Ems - 2 * ts) ^ 2 ≠ 0) (eDs : Ds = √(Us ^ 2 + 16 * ts ^ 2))
    (eE0s : E0s = (Us - Ds) / 2) (eEms : Ems = (Us + Ds) / 2) :
    deriv (fun Ss ↦ (-2) * ts * ((Ss + 2 * ts) / Us) / (1 - (Ss + 2 * ts) / Us)) E0s = (-2) * ts * Us / (Ems - 2 * ts) ^ 2 := by
  subst eEms eE0s eDs
  have hder : HasDerivAt (fun Ss ↦ (-2) * ts * ((Ss + 2 * ts) / Us) / (1 - (Ss + 2 * ts) / Us)) _ ((Us - √(Us ^ 2 + 16 * ts ^ 2)) / 2) :=
    ((((hasDerivAt_id' _).add_const (2 * ts)).div_const Us).const_mul ((-2) * ts)).fun_div ((((hasDerivAt_id' _).add_const (2 * ts)).div_const Us).const_sub 1) (by positivity)
  rw [hder.deriv]
  field_simp
  ring

end WalkerNumberFeedbackAndProjectedEnergy
